import Mathlib

/-!
# Conversion and exhaust composition in an NF₃ plasma source

A plasma source is fed with pure NF₃ and pumped through a port. The flow is steady, and the feed flow, the gas temperature at the port and the pumping speed are the same with plasma on and off. The gas is ideal, and all species are pumped at the same speed. The fraction of feed molecules that do not leave as NF₃ is a, the conversion, and m is the mean number of gas particles that leave per converted molecule. The products are N₂, F and F₂; r is the fraction of the released fluorine atoms that leave bound in F₂. The ratio of the total pressure at the port with plasma on to that with plasma off is q. In these terms the mole fraction of NF₃ at the port with plasma on is (1 − a)/(1 + a(m − 1)), and the conversion is 2(q − 1)/(5 − 3r).
-/

open Real

namespace ConversionAndExhaustCompositionInAn

/-- One minus the mole fraction of NF₃ at the port, minus the conversion a, equals a(1 − a)(m − 1)/(1 + a(m − 1)). -/
theorem one_sub_mole_fraction_sub_conversion (a m : ℝ) (ha : 0 < a) (hm : 0 < m) (hne : 1 + a * (m - 1) ≠ 0) :
    1 - (1 - a) / (1 + a * (m - 1)) - a = a * (1 - a) * (m - 1) / (1 + a * (m - 1)) := by
  field_simp
  ring

/-- At fixed pressure ratio q, the derivative of the conversion 2(q − 1)/(5 − 3r) with respect to the fraction r of fluorine atoms bound in F₂ is 6(q − 1)/(5 − 3r)². -/
theorem deriv_conversion_wrt_recombined_fraction (r q : ℝ) (hr : 0 < r) (hq : 0 < q) (hne : 5 - 3 * r ≠ 0) (hne1 : (5 - 3 * r) ^ 2 ≠ 0) :
    deriv (fun r ↦ 2 * (q - 1) / (5 - 3 * r)) r = 6 * (q - 1) / (5 - 3 * r) ^ 2 := by
  have hder : HasDerivAt (fun r ↦ 2 * (q - 1) / (5 - 3 * r)) _ r :=
    (hasDerivAt_const _ (2 * (q - 1))).fun_div (((hasDerivAt_id' _).const_mul 3).const_sub 5) hne
  rw [hder.deriv]
  ring

end ConversionAndExhaustCompositionInAn
